import Mathlib

/-!
# Free energy of a liquid film on an insoluble particle in supersaturated vapour

An uncharged, insoluble, perfectly wettable sphere of diameter d carries a concentric liquid film of outer diameter D in an ideal vapour with saturation ratio S > 1. The liquid is incompressible and its surface tension is constant. In the theorems, gs is the surface tension γ, vs the molecular volume of the liquid, th the thermal energy k_BT, and dk the Kelvin diameter, so that ln S = 4·gs·vs/(th·dk). The reduced diameters are x = d/dk and y = D/dk. All these quantities are positive.

The film holds n = π·dk³·(y³ − x³)/(6·vs) molecules. Its free energy relative to the dry particle, in units of k_BT, is taken to be g = −n·ln S + π·gs·(D² − d²)/th. The comments write B for π·gs·dk²/(3·th). The theorems are the algebraic steps that express g through B, x and y.
-/

open Real

namespace FreeEnergyOfALiquidFilm

/-- The number of molecules in a liquid sphere of the Kelvin diameter, π·dk³/(6·vs), multiplied by ln S = 4·gs·vs/(th·dk), equals 2B. -/
theorem kelvin_sphere_molecule_count_mul_log_saturation (dk gs vs th : ℝ) (hdk : 0 < dk) (hgs : 0 < gs) (hvs : 0 < vs) (hth : 0 < th) :
    π * dk ^ 3 / (6 * vs) * 4 * gs * vs / (th * dk) = 2 * π * gs * dk ^ 2 / (3 * th) := by
  field_simp
  ring

/-- With ln S expressed through the Kelvin diameter, the condensation term −n·ln S and the surface term π·gs·dk²·(y² − x²)/th of the film's free energy add up to B·[(1 − x)²(1 + 2x) − (1 − y)²(1 + 2y)]. -/
theorem film_free_energy_in_reduced_diameters (x y dk gs vs th : ℝ) (hx : 0 < x) (hy : 0 < y) (hdk : 0 < dk) (hgs : 0 < gs)
    (hvs : 0 < vs) (hth : 0 < th) :
    (-(π * dk ^ 3 / (6 * vs))) * (y ^ 3 - x ^ 3) * 4 * gs * vs / (th * dk) + π * gs * dk ^ 2 * (y ^ 2 - x ^ 2) / th = π * gs * dk ^ 2 / (3 * th) * ((1 - x) ^ 2 * (1 + 2 * x) - (1 - y) ^ 2 * (1 + 2 * y)) := by
  field_simp
  ring

end FreeEnergyOfALiquidFilm
